import Mathlib

/-!
# Crystal nucleation in an undercooled liquid: critical work and temperature dependence

Spherical crystal clusters form in a pure undercooled liquid. The interface has the constant, isotropic free energy sg per unit area, and dg is the free energy of the liquid minus that of the crystal, per unit volume. A cluster has radius r and one site per area lam² of its surface, where lam³ is the volume per atom.

For the temperature dependence, t = T/T_m is the temperature divided by the melting temperature, and the enthalpy difference L between liquid and crystal per unit volume is constant, with dg = L(1 − t). The critical work W* is the maximum of the work of formation over r, and bb = 16π sg³/(3L² k T_m). The nucleation rate is taken as proportional to T^mm exp(−(Q + W*)/kT), with Q the constant activation free energy of an atomic jump across the interface and qq = Q/(k T_m).
-/

open Real

namespace CrystalNucleationInAnUndercooledLiquid

/-- At the radius 2 sg/dg, the work of forming a spherical cluster, surface term minus volume term, equals 16π sg³/(3 dg²). -/
theorem cluster_work_at_critical_radius (sg dg : ℝ) (hsg : 0 < sg) (hdg : 0 < dg) :
    4 * π * (2 * sg / dg) ^ 2 * sg - 4 * π * (2 * sg / dg) ^ 3 * dg / 3 = 16 * π * sg ^ 3 / (3 * dg ^ 2) := by
  field_simp
  ring

/-- The derivative of the number of atoms in a spherical cluster with respect to its radius, divided by the number of surface sites, is 1/lam. -/
theorem atoms_per_radius_over_surface_sites (lam r : ℝ) (hlam : 0 < lam) (hr : 0 < r) :
    deriv (fun r ↦ 4 * π * r ^ 3 / (3 * lam ^ 3)) r / (4 * π * r ^ 2 / lam ^ 2) = 1 / lam := by
  have hder : HasDerivAt (fun r ↦ 4 * π * r ^ 3 / (3 * lam ^ 3)) _ r :=
    (((hasDerivAt_id' _).fun_pow 3).const_mul (4 * π)).div_const (3 * lam ^ 3)
  rw [hder.deriv]
  field_simp
  ring

/-- The derivative of t(1 − t)², the denominator in W*/kT = bb/(t(1 − t)²), with respect to t is (1 − t)(1 − 3t). -/
theorem deriv_of_reduced_work_denominator (t : ℝ) (ht : 0 < t) :
    deriv (fun t ↦ t * (1 - t) ^ 2) t = (1 - t) * (1 - 3 * t) := by
  have hder : HasDerivAt (fun t ↦ t * (1 - t) ^ 2) _ t :=
    (hasDerivAt_id' _).fun_mul (((hasDerivAt_id' _).const_sub 1).fun_pow 2)
  rw [hder.deriv]
  ring

/-- At one third of the melting temperature, the ratio W*/kT = bb/(t(1 − t)²) has the value 27 bb/4. -/
theorem reduced_work_at_one_third_of_melting_temperature (bb : ℝ) (hbb : 0 < bb) (hne : 1 / 3 * (1 - 1 / 3) ^ 2 ≠ 0) :
    bb / (1 / 3 * (1 - 1 / 3) ^ 2) = 27 * bb / 4 := by
  ring

/-- In the slope of the logarithm of the rate with respect to t, multiplied by t²(1 − t)³, the jump activation and the prefactor contribute (qq + mm t)(1 − t)³. The derivative of this term with respect to t is (1 − t)²(mm(1 − 4t) − 3 qq). -/
theorem deriv_of_activation_and_prefactor_term (t qq mm : ℝ) (ht : 0 < t) (hqq : 0 < qq) (hmm : 0 < mm) :
    deriv (fun t ↦ (qq + mm * t) * (1 - t) ^ 3) t = (1 - t) ^ 2 * (mm * (1 - 4 * t) - 3 * qq) := by
  have hder : HasDerivAt (fun t ↦ (qq + mm * t) * (1 - t) ^ 3) _ t :=
    (((hasDerivAt_id' _).const_mul mm).const_add qq).fun_mul (((hasDerivAt_id' _).const_sub 1).fun_pow 3)
  rw [hder.deriv]
  ring

end CrystalNucleationInAnUndercooledLiquid
